import Mathlib

/-!
# Two-step electron emission from a DX centre: transient and moments

A DX centre holds two trapped electrons at time 0. It emits the first at the constant rate x and the second at the constant rate y, without recapture. At time t, p2 and p1 are the probabilities that it holds two electrons and one electron. The time constants are a = 1/x and b = 1/y. The mean number of trapped electrons is 2·p2 + p1, and the normalised signal is half of this number. Two moments of the signal are taken as given: its integral over all times from 0 on, M₀ = a + b/2, and the integral of time multiplied by the signal, M₁ = a² + a·b/2 + b²/2.
-/

open Real

namespace TwoStepElectronEmissionFromA

/-- For unequal emission rates, the time derivative of the expression for the one-electron probability is x·p2 − y·p1, the gain from the first emission minus the loss by the second. -/
theorem deriv_one_electron_probability_eq_gain_sub_loss (x y t p1 p2 : ℝ) (hx : 0 < x) (hy : 0 < y) (ht : 0 < t) (hne : y - x ≠ 0)
    (ep1 : p1 = x / (y - x) * (exp ((-x) * t) - exp ((-y) * t))) (ep2 : p2 = exp ((-x) * t)) :
    deriv (fun t ↦ x / (y - x) * (exp ((-x) * t) - exp ((-y) * t))) t = x * p2 - y * p1 := by
  subst ep2 ep1
  have hder : HasDerivAt (fun t ↦ x / (y - x) * (exp ((-x) * t) - exp ((-y) * t))) _ t :=
    (((hasDerivAt_id' _).const_mul (-x)).exp.fun_sub ((hasDerivAt_id' _).const_mul (-y)).exp).const_mul (x / (y - x))
  rw [hder.deriv]
  field_simp
  ring

/-- If the first emission rate is twice the second, the expression for the mean number of trapped electrons reduces to a single exponential of amplitude 2 that decays at the second rate y. -/
theorem mean_electron_number_single_exponential_of_first_rate_twice_second (y t : ℝ) (hy : 0 < y) (ht : 0 < t) (hne : y - 2 * y ≠ 0) :
    2 * exp ((-(2 * y)) * t) + 2 * y / (y - 2 * y) * (exp ((-(2 * y)) * t) - exp ((-y) * t)) = 2 * exp ((-y) * t) := by
  field_simp
  ring

/-- For unequal time constants, half the mean number of trapped electrons, written with the rates 1/a and 1/b, equals the stated expression for the normalised signal in terms of a and b. -/
theorem normalised_signal_in_time_constants (t a b : ℝ) (ht : 0 < t) (ha : 0 < a) (hb : 0 < b) (hne : 1 / b - 1 / a ≠ 0)
    (hne1 : a - b ≠ 0) :
    (2 * exp ((-(1 / a)) * t) + 1 / a / (1 / b - 1 / a) * (exp ((-(1 / a)) * t) - exp ((-(1 / b)) * t))) / 2 = ((a - b / 2) * exp ((-t) / a) - b / 2 * exp ((-t) / b)) / (a - b) := by
  field_simp
  ring

/-- The time constant b of the second emission satisfies the quadratic equation b² − M₀·b + 2(M₀² − M₁) = 0, with M₀ and M₁ written out in a and b. -/
theorem second_time_constant_satisfies_moment_quadratic (a b : ℝ) (ha : 0 < a) (hb : 0 < b) :
    b ^ 2 - (a + b / 2) * b + 2 * ((a + b / 2) ^ 2 - (a ^ 2 + a * b / 2 + b ^ 2 / 2)) = 0 := by
  ring

/-- The combination 8M₁ − 7M₀² of the two moments, written out in the time constants, equals the square of a − 3b/2. -/
theorem moment_discriminant_eq_square (a b : ℝ) (ha : 0 < a) (hb : 0 < b) :
    8 * (a ^ 2 + a * b / 2 + b ^ 2 / 2) - 7 * (a + b / 2) ^ 2 = (a - 3 * b / 2) ^ 2 := by
  ring

end TwoStepElectronEmissionFromA
